import Mathlib

/-!
# Energy sharing between photoelectron and Auger electron

A photon of energy w removes a core electron from a centre in its ground state. A valence electron then fills the core hole and an Auger electron leaves, so that two valence holes remain. The nuclei stay fixed and no other particle carries energy away. The core binding energy b and the energy f of the two-hole state are counted from the ground state, with an electron at rest in the vacuum at energy zero. The photoelectron then has kinetic energy w − b and the Auger electron b − f. A different reference level for electron energies lies d below the vacuum. For a spin-orbit doublet, the core binding energies are b and b + sp, and both levels decay to the same final state. A fraction p of the events starts from the level at b, and 1 − p from the other. The mean photoelectron and Auger energies are avP and avA.
-/

open Real

namespace EnergySharingBetweenPhotoelectronAndAuger

/-- The derivative of the summed kinetic energies of the photoelectron and the Auger electron with respect to the core binding energy is zero, at fixed photon energy and two-hole energy. -/
theorem deriv_kinetic_energy_sum_wrt_binding_energy_eq_zero (w b f : ℝ) :
    deriv (fun b ↦ w - b + (b - f)) b = 0 := by
  have hder : HasDerivAt (fun b ↦ w - b + (b - f)) _ b :=
    ((hasDerivAt_id' _).const_sub w).fun_add ((hasDerivAt_id' _).sub_const f)
  rw [hder.deriv]
  ring

/-- Counted from a reference level d below the vacuum, the energies of the photoelectron and the Auger electron add up to w − f + 2d. -/
theorem electron_energy_sum_from_shifted_reference_level (w b f d : ℝ) :
    w - (b - d) + (b - d - (f - 2 * d)) = w - f + 2 * d := by
  ring

/-- For a spin-orbit doublet with splitting sp and a nonzero fraction p of events from the level at b, the covariance of the photoelectron and Auger energies is −p(1 − p)sp². -/
theorem doublet_covariance_of_photoelectron_and_auger_energies (w b f sp p avA avP : ℝ) (hp : 0 < p) (eavA : avA = p * (b - f) + (1 - p) * (b + sp - f))
    (eavP : avP = p * (w - b) + (1 - p) * (w - b - sp)) :
    p * (w - b - avP) * (b - f - avA) + (1 - p) * (w - b - sp - avP) * (b + sp - f - avA) = (-p) * (1 - p) * sp ^ 2 := by
  subst eavP eavA
  ring

end EnergySharingBetweenPhotoelectronAndAuger
